import Mathlib

/-!
# Monomer release from unzipping polymer chains of finite length

Linear polymer chains, such as PMMA, unzip from one active end each. Lengths n follow the distribution (1−p)pⁿ⁻¹, with number mean Ns and p = 1−1/Ns. Until it stops or exhausts its chain, an end either releases a monomer (rate constant k_d) or stops (k_s), independently of length. With Zs = 1+k_d/k_s, the next event is a stop with probability 1/Zs and a release with probability q = 1−1/Zs. The zip length Ls = k_d/k_s is the mean release from an endless chain.

Taken as given are the mean release per chain, M = q/(1−pq) = Ns·Ls/(Ns+Ls), and f = M/Ns, the fraction both of mass lost and of chains that vanish.

In the activation-energy theorem alone, Ls is the prefactor of the zip length Ls·exp(−Ea·bs). There bs = 1/(k_B·T), and Ea is the activation energy of release minus that of stopping.
-/

open Real

namespace MonomerReleaseFromUnzippingPolymerChains

/-- The reciprocal of the mean release Ns(Zs − 1)/(Ns + Zs − 1) is the sum of the reciprocals of the mean chain length Ns and the zip length Zs − 1. -/
theorem reciprocal_mean_release_eq_sum_of_reciprocals (Ns Zs : ℝ) (hNs : 0 < Ns) (hZs : 0 < Zs) (hne : Ns * (Zs - 1) ≠ 0) (hne1 : Zs - 1 ≠ 0) :
    (Ns + Zs - 1) / (Ns * (Zs - 1)) = 1 / Ns + 1 / (Zs - 1) := by
  field_simp
  ring

/-- The long-chain approximation Ns·Zs/(Ns + Zs) minus the exact mean release equals Ns²/((Ns + Zs)(Ns + Zs − 1)). -/
theorem long_chain_approximation_error (Ns Zs : ℝ) (hNs : 0 < Ns) (hZs : 0 < Zs) (hne : Ns + Zs - 1 ≠ 0)
    (hne1 : (Ns + Zs) * (Ns + Zs - 1) ≠ 0) :
    Ns * Zs / (Ns + Zs) - Ns * (Zs - 1) / (Ns + Zs - 1) = Ns ^ 2 / ((Ns + Zs) * (Ns + Zs - 1)) := by
  field_simp
  ring

/-- The expression 1/(1 − pq), the mean release if the first monomer is always released, equals Ns·Zs/(Ns + Zs − 1). -/
theorem mean_release_with_certain_first_monomer (Ns Zs : ℝ) (hNs : 0 < Ns) (hZs : 0 < Zs) (hne : 1 - (1 - 1 / Ns) * (1 - 1 / Zs) ≠ 0)
    (hne1 : Ns + Zs - 1 ≠ 0) :
    1 / (1 - (1 - 1 / Ns) * (1 - 1 / Zs)) = Ns * Zs / (Ns + Zs - 1) := by
  grind

/-- The amount (1 − q)/(1 − pq) by which the mean release rises if the first monomer is always released equals Ns/(Ns + Zs − 1). -/
theorem excess_release_with_certain_first_monomer (Ns Zs : ℝ) (hNs : 0 < Ns) (hZs : 0 < Zs) (hne : 1 - (1 - 1 / Ns) * (1 - 1 / Zs) ≠ 0)
    (hne1 : Ns + Zs - 1 ≠ 0) :
    (1 - (1 - 1 / Zs)) / (1 - (1 - 1 / Ns) * (1 - 1 / Zs)) = Ns / (Ns + Zs - 1) := by
  grind

/-- The amount (1 − p)(1 − q)/(1 − pq) by which the mean release rises if a remainder of one unit counts as monomer equals 1/(Ns + Zs − 1). -/
theorem excess_release_counting_one_unit_remainders (Ns Zs : ℝ) (hNs : 0 < Ns) (hZs : 0 < Zs) (hne : 1 - (1 - 1 / Ns) * (1 - 1 / Zs) ≠ 0)
    (hne1 : Ns + Zs - 1 ≠ 0) :
    (1 - (1 - 1 / Ns)) * (1 - (1 - 1 / Zs)) / (1 - (1 - 1 / Ns) * (1 - 1 / Zs)) = 1 / (Ns + Zs - 1) := by
  grind

/-- At fixed zip length, Ns times the derivative of ln M with respect to Ns equals the fraction of mass lost, f = Ls/(Ns + Ls). -/
theorem log_sensitivity_of_release_to_chain_length (Ns Ls : ℝ) (hNs : 0 < Ns) (hLs : 0 < Ls) :
    Ns * deriv (fun Ns ↦ log (Ns * Ls / (Ns + Ls))) Ns = Ls / (Ns + Ls) := by
  have hder : HasDerivAt (fun Ns ↦ log (Ns * Ls / (Ns + Ls))) _ Ns :=
    (((hasDerivAt_id' _).mul_const Ls).fun_div ((hasDerivAt_id' _).add_const Ls) (by positivity)).log (by positivity)
  rw [hder.deriv]
  field_simp
  ring

/-- At fixed mean chain length, Ls times the derivative of ln M with respect to Ls equals 1 − f, where f = Ls/(Ns + Ls). -/
theorem log_sensitivity_of_release_to_zip_length (Ns Ls : ℝ) (hNs : 0 < Ns) (hLs : 0 < Ls) :
    Ls * deriv (fun Ls ↦ log (Ns * Ls / (Ns + Ls))) Ls = 1 - Ls / (Ns + Ls) := by
  have hder : HasDerivAt (fun Ls ↦ log (Ns * Ls / (Ns + Ls))) _ Ls :=
    (((hasDerivAt_id' _).const_mul Ns).fun_div ((hasDerivAt_id' _).const_add Ns) (by positivity)).log (by positivity)
  rw [hder.deriv]
  field_simp

/-- Weight the mean release 1/(1 − pq) of the chains that vanish by f = (1 − p)q/(1 − pq), and the mean release pq/(1 − pq) of the survivors by 1 − f. The sum is the overall mean release q/(1 − pq). -/
theorem vanished_and_surviving_chains_sum_to_mean_release (p q : ℝ) (hp : 0 < p) (hq : 0 < q) (hne : 1 - p * q ≠ 0) :
    (1 - p) * q / (1 - p * q) / (1 - p * q) + (1 - (1 - p) * q / (1 - p * q)) * p * q / (1 - p * q) = q / (1 - p * q) := by
  field_simp
  ring

/-- For the zip length L = Ls·exp(−Ea·bs) and fixed Ns, the apparent activation energy of the mean release, −d(ln M)/d(bs), equals Ea·Ns/(Ns + L). -/
theorem apparent_activation_energy_of_release (Ns Ls Ea bs : ℝ) (hNs : 0 < Ns) (hLs : 0 < Ls) (hEa : 0 < Ea) (hbs : 0 < bs) :
    -deriv (fun bs ↦ log (Ns * Ls * exp ((-Ea) * bs) / (Ns + Ls * exp ((-Ea) * bs)))) bs = Ea * Ns / (Ns + Ls * exp ((-Ea) * bs)) := by
  have hder : HasDerivAt (fun bs ↦ log (Ns * Ls * exp ((-Ea) * bs) / (Ns + Ls * exp ((-Ea) * bs)))) _ bs :=
    ((((hasDerivAt_id' _).const_mul (-Ea)).exp.const_mul (Ns * Ls)).fun_div ((((hasDerivAt_id' _).const_mul (-Ea)).exp.const_mul Ls).const_add Ns) (by positivity)).log (by positivity)
  rw [hder.deriv]
  field_simp
  ring

end MonomerReleaseFromUnzippingPolymerChains
